import Mathlib

/-!
# Rate constant of a diffusive torsion in a flat potential

A torsion angle diffuses with constant rotational diffusion coefficient D in a flat potential, on an angular interval of length L with reflecting ends. The reactant and product regions lie at opposite ends, each of length el, with an intermediate region of length L − 2·el between them.

In the stable-states picture the forward rate constant k_f obeys 1/k_f = 1/k_b + 1/k_R + 1/(K·k_P). Here k_b is the barrier rate constant for crossing the intermediate region, K is the equilibrium constant, and the supply rates k_R and k_P are the inverse mean times to first reach the intermediate region from equilibrium within the reactant and product regions. For the flat potential, K = 1, D/k_b = el·(L − 2·el) and D/k_R = D/k_P = el²/3. These relations are taken as premises. The theorems give the algebra for D/k_f.
-/

open Real

namespace RateConstantOfADiffusiveTorsion

/-- The barrier term el·(L − 2·el) and the two supply terms, el²/3 each, add up to el·(3L − 4·el)/3, the expression for D/k_f in a flat potential. -/
theorem barrier_and_supply_terms_sum_flat_potential (L el : ℝ) (hL : 0 < L) (hel : 0 < el) :
    el * (L - 2 * el) + 2 * el ^ 2 / 3 = el * (3 * L - 4 * el) / 3 := by
  ring

/-- At el = L/2, where the boundaries of the reactant and product regions merge, the expression el·(3L − 4·el)/3 for D/k_f equals L²/6. This corresponds to k_f = 6D/L². -/
theorem inverse_rate_expression_at_merged_surfaces (L : ℝ) (hL : 0 < L) :
    L / 2 * (3 * L - 4 * (L / 2)) / 3 = L ^ 2 / 6 := by
  ring

end RateConstantOfADiffusiveTorsion
